import Mathlib

/-!
# Electron density in a linearly graded transistor base

The p-type base of an npn heterojunction bipolar transistor has a bandgap that falls linearly from the emitter side, x = 0, to the collector side, x = w. Electrons cross it by one-dimensional drift and diffusion, without recombination. They are nondegenerate, the hole density and the effective densities of states are uniform, and no hole current flows along x.

Here w is the base thickness, dd the electron diffusion coefficient, kk the total bandgap drop divided by k_BT, and ph the electron flux toward the collector (number per area and time). The electron density at x is nprof for fast collection, where it is zero at x = w, and nfin when electrons leave the base at the finite velocity vv, where it is ph/vv at x = w.
-/

open Real

namespace ElectronDensityInALinearlyGraded

/-- For the fast-collection density profile, the drift flux and the diffusion flux add up to ph at every position x > 0. -/
theorem fast_collection_density_satisfies_flux_equation (x w dd kk ph nprof : ℝ) (hx : 0 < x) (hw : 0 < w) (hdd : 0 < dd) (hkk : 0 < kk)
    (hph : 0 < ph) (enprof : nprof = ph * w / (kk * dd) * (1 - exp ((-kk) * (1 - x / w)))) :
    dd * (kk / w * nprof - deriv (fun x ↦ ph * w / (kk * dd) * (1 - exp ((-kk) * (1 - x / w)))) x) = ph := by
  subst enprof
  have hder : HasDerivAt (fun x ↦ ph * w / (kk * dd) * (1 - exp ((-kk) * (1 - x / w)))) _ x :=
    (((((hasDerivAt_id' _).div_const w).const_sub 1).const_mul (-kk)).exp.const_sub 1).const_mul (ph * w / (kk * dd))
  rw [hder.deriv]
  field_simp
  ring

/-- The gradient of the fast-collection electron density with respect to x is −ph/dd times exp(−kk·(1 − x/w)). -/
theorem deriv_fast_collection_density (x w dd kk ph : ℝ) (hx : 0 < x) (hw : 0 < w) (hdd : 0 < dd) (hkk : 0 < kk) (hph : 0 < ph) :
    deriv (fun x ↦ ph * w / (kk * dd) * (1 - exp ((-kk) * (1 - x / w)))) x = (-ph) / dd * exp ((-kk) * (1 - x / w)) := by
  have hder : HasDerivAt (fun x ↦ ph * w / (kk * dd) * (1 - exp ((-kk) * (1 - x / w)))) _ x :=
    (((((hasDerivAt_id' _).div_const w).const_sub 1).const_mul (-kk)).exp.const_sub 1).const_mul (ph * w / (kk * dd))
  rw [hder.deriv]
  field_simp

/-- For the density profile with exit velocity vv, the drift flux and the diffusion flux add up to ph at every position x > 0. -/
theorem finite_exit_velocity_density_satisfies_flux_equation (x w dd kk ph vv nprof nfin : ℝ) (hx : 0 < x) (hw : 0 < w) (hdd : 0 < dd) (hkk : 0 < kk)
    (hph : 0 < ph) (hvv : 0 < vv)
    (enprof : nprof = ph * w / (kk * dd) * (1 - exp ((-kk) * (1 - x / w))))
    (enfin : nfin = nprof + ph / vv * exp ((-kk) * (1 - x / w))) :
    dd * (kk / w * nfin - deriv (fun x ↦ ph * w / (kk * dd) * (1 - exp ((-kk) * (1 - x / w))) + ph / vv * exp ((-kk) * (1 - x / w))) x) = ph := by
  subst enfin enprof
  have hder : HasDerivAt (fun x ↦ ph * w / (kk * dd) * (1 - exp ((-kk) * (1 - x / w))) + ph / vv * exp ((-kk) * (1 - x / w))) _ x :=
    ((((((hasDerivAt_id' _).div_const w).const_sub 1).const_mul (-kk)).exp.const_sub 1).const_mul (ph * w / (kk * dd))).fun_add (((((hasDerivAt_id' _).div_const w).const_sub 1).const_mul (-kk)).exp.const_mul (ph / vv))
  rw [hder.deriv]
  field_simp
  ring

end ElectronDensityInALinearlyGraded
